import Mathlib

/-!
# Lower bounds on the number of electron states in a cube

Independent electrons near an isotropic parabolic band edge occupy a cube of edge L, with either periodic boundaries or hard walls. Each allowed wavevector supplies two states, one for each spin. States are counted up to a wavevector length k, and the count is divided by the volume L³. Comparing unit cubes around or beside the integer triples with a ball bounds the number of allowed wavevectors from below when kL > √3π. For periodic boundaries the bound is the volume of a ball of radius kL/(2π) − √3/2. For hard walls it is the volume of one octant of a ball of radius kL/π − √3. The theorems rewrite the resulting bounds on the states per volume; k and L are positive.
-/

open Real

namespace LowerBoundsOnTheNumberOf

/-- For periodic boundaries, the lower bound on the number of states per volume, with both spins counted, equals k³/(3π²) times (1 − √3π/(kL))³. -/
theorem periodic_lower_bound_eq (k L : ℝ) (hk : 0 < k) (hL : 0 < L) :
    2 * (4 * π / 3) * (k * L / (2 * π) - √3 / 2) ^ 3 / L ^ 3 = k ^ 3 / (3 * π ^ 2) * (1 - √3 * π / (k * L)) ^ 3 := by
  field_simp
  ring

/-- For hard walls, the lower bound on the number of states per volume, with both spins counted, equals k³/(3π²) times (1 − √3π/(kL))³. -/
theorem hard_wall_lower_bound_eq (k L : ℝ) (hk : 0 < k) (hL : 0 < L) :
    2 * (π / 6) * (k * L / π - √3) ^ 3 / L ^ 3 = k ^ 3 / (3 * π ^ 2) * (1 - √3 * π / (k * L)) ^ 3 := by
  field_simp
  ring

end LowerBoundsOnTheNumberOf
